import Mathlib

/-!
# Optical rotation along the axis of an oriented chiral unit: origin shift and quadrupole share

Light of angular frequency w travels along z through oriented chiral units. For a threefold axis along z, the optical rotation is proportional to R_z = G′_xx + G′_yy + (w/3)(A_x,yz − A_y,xz), where G′ and A are the electric dipole–magnetic dipole and electric dipole–quadrupole response tensors.

Shifting the origin by (ax, ay, az) changes these tensors by terms, taken as given, in the polarisability components sxy, sxz, syz (α_xy, α_xz, α_yz).

In a model pair, identical coupled harmonic charges move along x at height z1 and along y at height z2 (ħ, charge and mass equal 1). The normal modes have frequencies w1, w2, denominators D1 = w1²−w², D2 = w2²−w², and x–y transition dipole products p1, p2. Here sp is α_xy/2, Gp is G′_xx+G′_yy and Rp is R_z; their expressions are premises.
-/

open Real

namespace OpticalRotationAlongTheAxisOf

/-- Under a shift of origin, the changes in G′_xx, G′_yy and (w/3)(A_x,yz − A_y,xz) sum to zero, leaving R_z unchanged. This is stated for positive frequency, shift components and off-diagonal polarisabilities. -/
theorem origin_shifts_of_magnetic_and_quadrupole_terms_cancel (w sxy sxz syz ax ay az : ℝ) (hw : 0 < w) (hsxy : 0 < sxy) (hsxz : 0 < sxz)
    (hsyz : 0 < syz) (hax : 0 < ax) (hay : 0 < ay) (haz : 0 < az) :
    w / 2 * (ay * sxz - az * sxy) + w / 2 * (az * sxy - ax * syz) + w / 3 * ((-3) / 2 * (ay * sxz + az * sxy) + 3 / 2 * (ax * syz + az * sxy)) = 0 := by
  ring

/-- For the coupled pair off resonance, with positive frequencies and heights, take G′_xx + G′_yy = w·(z2 − z1)·sp, A_x,yz = 3·z2·sp and A_y,xz = 3·z1·sp. Then the magnetic dipole term G′_xx + G′_yy is exactly half of R_z. -/
theorem coupled_pair_magnetic_term_is_half_of_rotation_response (w w1 w2 z1 z2 D1 D2 p1 p2 sp Gp Rp : ℝ) (hw : 0 < w) (hw1 : 0 < w1) (hw2 : 0 < w2)
    (hz1 : 0 < z1) (hz2 : 0 < z2) (hne : D1 ≠ 0) (hne1 : D2 ≠ 0) (eD1 : D1 = w1 ^ 2 - w ^ 2)
    (eD2 : D2 = w2 ^ 2 - w ^ 2) (ep1 : p1 = 1 / (4 * w1)) (ep2 : p2 = (-1) / (4 * w2))
    (esp : sp = w1 * p1 / D1 + w2 * p2 / D2) (eGp : Gp = w * z2 * sp - w * z1 * sp)
    (eRp : Rp = Gp + w * (3 * z2 * sp - 3 * z1 * sp) / 3) :
    Gp = Rp / 2 := by
  subst eRp eGp esp ep2 ep1 eD2 eD1
  ring

end OpticalRotationAlongTheAxisOf
